import Mathlib

/-!
# Oxygen in a silicon melt of sinking depth

A crystal is pulled from a well-mixed silicon melt in a cylindrical, flat-bottomed silica crucible. Melt and crystal have equal densities. Lengths are in units of the crucible's inner radius, and ht is the initial melt depth.

In the first theorem, y is time, w is the constant speed at which the melt level sinks, and kk is the ratio of the oxygen concentration in the crystal to that in the melt. The melt concentration is taken as exp(−y), in units of its value at y = 0, with time in units of the decay time.

In the second, s is the unsolidified mass fraction. Oxygen dissolves from the wetted silica and evaporates from the free surface into oxygen-free gas; freezing is slow, so the two rates balance. bt is the ratio of the evaporation to the dissolution transfer coefficient, times the free surface area divided by the crucible cross-section.
-/

open Real

namespace OxygenInASiliconMeltOf

/-- For a melt concentration exp(−y), the rate of change of the melt's oxygen inventory plus the rate of uptake by the crystal, both per unit crucible cross-section, equals the depth times the rate of change of the concentration, plus (kk − 1)·w times the concentration. -/
theorem inventory_rate_add_crystal_uptake_of_exp_decay (y ht kk w : ℝ) (hy : 0 < y) (hht : 0 < ht) (hkk : 0 < kk) (hw : 0 < w) :
    deriv (fun y ↦ (ht - w * y) * exp (-y)) y + kk * w * exp (-y) = (ht - w * y) * deriv (fun y ↦ exp (-y)) y + (kk - 1) * w * exp (-y) := by
  have hder1 : HasDerivAt (fun y ↦ (ht - w * y) * exp (-y)) _ y :=
    (((hasDerivAt_id' _).const_mul w).const_sub ht).fun_mul (hasDerivAt_id' _).fun_neg.exp
  have hder2 : HasDerivAt (fun y ↦ exp (-y)) _ y :=
    (hasDerivAt_id' _).fun_neg.exp
  rw [hder1.deriv, hder2.deriv]
  ring

/-- The steady oxygen concentration in the melt, as a fraction of saturation, is 1/(1 + bt/(1 + 2·ht·s)). Its derivative with respect to the solidified fraction 1 − s is −2·ht·bt/(1 + 2·ht·s + bt)². -/
theorem deriv_steady_oxygen_wrt_solidified_fraction (s ht bt : ℝ) (hs : 0 < s) (hht : 0 < ht) (hbt : 0 < bt) :
    -deriv (fun s ↦ 1 / (1 + bt / (1 + 2 * ht * s))) s = (-2) * ht * bt / (1 + 2 * ht * s + bt) ^ 2 := by
  have hder : HasDerivAt (fun s ↦ 1 / (1 + bt / (1 + 2 * ht * s))) _ s :=
    (hasDerivAt_const _ 1).fun_div (((hasDerivAt_const _ bt).fun_div (((hasDerivAt_id' _).const_mul (2 * ht)).const_add 1) (by positivity)).const_add 1) (by positivity)
  rw [hder.deriv]
  field_simp
  ring

end OxygenInASiliconMeltOf
